import Mathlib

/-!
# Screened hydrogen: identities for the Debye and Hulthén potentials

A nonrelativistic, spinless electron with reduced mass m is bound to a point nucleus by the Debye potential V(r) = −g·exp(−r/L)/r. Here r is the distance from the nucleus, L the screening length, and g = q²/(4πε₀), with q the elementary charge. The s levels are bracketed by those of the Hulthén potentials U(r) = −gδ/(exp(δr) − 1) with δ = 1/L and δ = 2/L. The scaled distance is x = r/L.

With a = ħ²/(mg) and E_R = g/(2a), the dimensionless screening parameter is d = aδ. The Hulthén s level numbered n = 1, 2, … is taken as given: its energy is −E_R·d²s², with decay exponent s = (2/d − n²)/(2n), and it is bound when s > 0. The quantity r·dV/dr enters the virial theorem, used to bound how the binding energy changes with m.
-/

open Real

namespace ScreenedHydrogenIdentitiesForTheDebye

/-- For x > 0, the radial factor 1/(exp(x) − 1) of the Hulthén potential with δ = 1/L equals exp(−x)/(1 − exp(−x)). -/
theorem hulthen_shape_in_decaying_exponentials (x : ℝ) (hx : 0 < x) (hne : exp x - 1 ≠ 0) (hne1 : 1 - exp (-x) ≠ 0) :
    1 / (exp x - 1) = exp (-x) / (1 - exp (-x)) := by
  simp only [Real.exp_add, Real.exp_sub, Real.exp_neg]
  field_simp

/-- For positive n and d, the expression d²s² with s = (2/d − n²)/(2n), which for a bound Hulthén level is its binding energy in units of E_R, equals (1/n − nd/2)². -/
theorem hulthen_binding_energy_expression_simplifies (n d : ℝ) (hn : 0 < n) (hd : 0 < d) :
    d ^ 2 * ((2 / d - n ^ 2) / (2 * n)) ^ 2 = (1 / n - n * d / 2) ^ 2 := by
  field_simp

/-- For positive r and L, r times the r-derivative of V/g = −exp(−r/L)/r equals exp(−r/L)/r + exp(−r/L)/L. This is r·dV/dr = −V + (g/L)·exp(−r/L), divided by g. -/
theorem radius_times_derivative_of_debye_potential (r L : ℝ) (hr : 0 < r) (hL : 0 < L) :
    r * deriv (fun r ↦ (-exp ((-r) / L)) / r) r = exp ((-r) / L) / r + exp ((-r) / L) / L := by
  have hder : HasDerivAt (fun r ↦ (-exp ((-r) / L)) / r) _ r :=
    ((hasDerivAt_id' _).fun_neg.div_const L).exp.fun_neg.fun_div (hasDerivAt_id' _) (by positivity)
  rw [hder.deriv]
  field_simp
  ring

end ScreenedHydrogenIdentitiesForTheDebye
